import Mathlib

/-!
# Permittivity-weighted cross-section of a macaroni transistor cell

A macaroni cell is a gate-all-around transistor with a semiconductor shell a < r < R around a dielectric core, in which filler lines the wall (b < r < a) and leaves a void (r < b). The regions are coaxial and each has constant relative permittivity ε. Below threshold, with the potential nearly uniform across r < R and axial flux in the gate dielectric omitted, the squared scale length is proportional to S = 2∫₀ᴿ ε r dr.

The relative permittivities of shell, filler and void are es, el and ev. Both ef and efs denote the core's effective (area-averaged) relative permittivity. Lengths are in units of R: tt = (R − a)/R is the shell thickness, p = a/R the core radius and q = b/R the void radius. Both St and Ss denote S/R², whose expression as a shell term plus a core term is assumed.
-/

open Real

namespace PermittivityWeightedCrossSectionOfA

/-- Written in terms of the relative shell thickness tt, the normalised permittivity-weighted cross-section S/R² equals the core's effective permittivity ef plus (es − ef)·tt·(2 − tt). -/
theorem weighted_cross_section_in_terms_of_shell_thickness (es ef tt St : ℝ) (hes : 0 < es) (hef : 0 < ef) (htt : 0 < tt)
    (eSt : St = es * (1 - (1 - tt) ^ 2) + ef * (1 - tt) ^ 2) :
    St = ef + (es - ef) * tt * (2 - tt) := by
  subst eSt
  ring

/-- When the core's effective permittivity is the area average of filler and void, with void fraction q²/p², S/R² equals the solid-pillar value es minus a core term (es − el)·p² and a void term (el − ev)·q². -/
theorem weighted_cross_section_with_void (p q es el ev efs Ss : ℝ) (hp : 0 < p) (hq : 0 < q) (hes : 0 < es) (hel : 0 < el)
    (hev : 0 < ev) (eefs : efs = (1 - q ^ 2 / p ^ 2) * el + q ^ 2 / p ^ 2 * ev)
    (eSs : Ss = es * (1 - p ^ 2) + efs * p ^ 2) :
    Ss = es - (es - el) * p ^ 2 - (el - ev) * q ^ 2 := by
  subst eSs eefs
  field_simp
  ring

end PermittivityWeightedCrossSectionOfA
